import Mathlib

/-!
# Friedman's isoconversional slope for one and two Arrhenius paths

A metal film turns into silicide during annealing. Its conversion α is the fraction of the initial metal that has reacted, and the rate dα/dt depends only on α and the uniform film temperature T. Rates are compared at one fixed α, as functions of the inverse temperature x = 1/T. Path i has the rate Ai·gi·exp(−ei·x). Here Ai (A1, A2) is the constant Arrhenius prefactor, as a number in s⁻¹, and gi (g1, g2) is the value of the path's conversion function fi(α) at the fixed α. The symbol ei (e1, e2) is Ei/R, the constant molar activation energy divided by the gas constant. The rates of the two paths at x are q1 and q2, and both paths contribute to the same α. All these quantities are positive.
-/

open Real

namespace FriedmanSIsoconversionalSlopeForOne

/-- For a single Arrhenius step at fixed conversion, the derivative of the logarithm of the rate with respect to inverse temperature is −E1/R. -/
theorem log_rate_slope_of_single_step (x e1 A1 g1 : ℝ) (hx : 0 < x) (he1 : 0 < e1) (hA1 : 0 < A1) (hg1 : 0 < g1) :
    deriv (fun x ↦ log (A1 * g1 * exp ((-e1) * x))) x = -e1 := by
  have hder : HasDerivAt (fun x ↦ log (A1 * g1 * exp ((-e1) * x))) _ x :=
    (((hasDerivAt_id' _).const_mul (-e1)).exp.const_mul (A1 * g1)).log (by positivity)
  rw [hder.deriv]
  field_simp

/-- For two parallel Arrhenius paths at fixed common conversion, the derivative of the logarithm of the total rate with respect to inverse temperature is minus the rate-weighted mean of E1/R and E2/R. -/
theorem log_rate_slope_of_two_parallel_paths (x e1 e2 A1 A2 g1 g2 q1 q2 : ℝ) (hx : 0 < x) (he1 : 0 < e1) (he2 : 0 < e2) (hA1 : 0 < A1)
    (hA2 : 0 < A2) (hg1 : 0 < g1) (hg2 : 0 < g2) (eq1 : q1 = A1 * g1 * exp ((-e1) * x))
    (eq2 : q2 = A2 * g2 * exp ((-e2) * x)) :
    deriv (fun x ↦ log (A1 * g1 * exp ((-e1) * x) + A2 * g2 * exp ((-e2) * x))) x = (-(q1 * e1 + q2 * e2)) / (q1 + q2) := by
  subst eq2 eq1
  have hder : HasDerivAt (fun x ↦ log (A1 * g1 * exp ((-e1) * x) + A2 * g2 * exp ((-e2) * x))) _ x :=
    ((((hasDerivAt_id' _).const_mul (-e1)).exp.const_mul (A1 * g1)).fun_add (((hasDerivAt_id' _).const_mul (-e2)).exp.const_mul (A2 * g2))).log (by positivity)
  rw [hder.deriv]
  ring

end FriedmanSIsoconversionalSlopeForOne
